import Mathlib

/-!
# The alternating Hückel chain: the secular polynomial at the band edges for six and eight centres

A linear Hückel π system has 2n centres with orthonormal p orbitals, equal Coulomb integrals α, and resonance integrals between neighbours only. These alternate as b1·β, b2·β, …, b1·β, with β < 0 and b1, b2 > 0, so b1 is the strength of both terminal bonds. Orbital energies are E = α + xβ, where x² = b1² + b2² + 2·b1·b2·z and z is half the trace of the transfer matrix through a two-centre cell. The levels correspond to the roots of the secular polynomial P(z) = b1·Uₙ(z) + b2·Uₙ₋₁(z). The Chebyshev polynomials of the second kind obey U₀ = 1, U₁ = 2z and Uₘ₊₁ = 2z·Uₘ − Uₘ₋₁. The theorems write this recurrence out for n = 3 or 4 at z = 1 (outer band edge, |x| = b1 + b2) or z = −1 (gap edge, |x| = |b1 − b2|).
-/

open Real

namespace TheAlternatingHCkelChainThe

/-- For a chain of eight centres (n = 4), the secular polynomial at the outer band edge is P(1) = b1·U₄(1) + b2·U₃(1) = 5·b1 + 4·b2. -/
theorem secular_polynomial_at_outer_band_edge_eight_centres (b1 b2 : ℝ) (hb1 : 0 < b1) (hb2 : 0 < b2) :
    b1 * (2 * 1 * (2 * 1 * (2 * 1 * (2 * 1) - 1) - 2 * 1) - (2 * 1 * (2 * 1) - 1)) + b2 * (2 * 1 * (2 * 1 * (2 * 1) - 1) - 2 * 1) = 5 * b1 + 4 * b2 := by
  ring

/-- For a chain of six centres (n = 3), the secular polynomial at the gap edge is P(−1) = b1·U₃(−1) + b2·U₂(−1) = −(4·b1 − 3·b2). -/
theorem secular_polynomial_at_gap_edge_six_centres (b1 b2 : ℝ) (hb1 : 0 < b1) (hb2 : 0 < b2) :
    b1 * (2 * (-1) * (2 * (-1) * (2 * (-1)) - 1) - 2 * (-1)) + b2 * (2 * (-1) * (2 * (-1)) - 1) = -(4 * b1 - 3 * b2) := by
  ring

/-- For a chain of eight centres (n = 4), the secular polynomial at the gap edge is P(−1) = b1·U₄(−1) + b2·U₃(−1) = 5·b1 − 4·b2. -/
theorem secular_polynomial_at_gap_edge_eight_centres (b1 b2 : ℝ) (hb1 : 0 < b1) (hb2 : 0 < b2) :
    b1 * (2 * (-1) * (2 * (-1) * (2 * (-1) * (2 * (-1)) - 1) - 2 * (-1)) - (2 * (-1) * (2 * (-1)) - 1)) + b2 * (2 * (-1) * (2 * (-1) * (2 * (-1)) - 1) - 2 * (-1)) = 5 * b1 - 4 * b2 := by
  ring

end TheAlternatingHCkelChainThe
